import Mathlib

/-!
# Elastic energy and chemical potential in a lithiated silicon film

Lithium enters an amorphous silicon film on a rigid substrate, which holds the total in-plane strain at zero. The film is isotropic and linearly elastic, strains are small, tension is positive, and the top surface is free of stress. lam and G are the Lamé constants (G is the shear modulus), Ey is Young's modulus and nu Poisson's ratio. el is the elastic strain in each in-plane direction, zz the elastic strain normal to the film. s is the amount of lithium per reference volume and Om its constant partial molar volume, so insertion strains each direction by Om·s/3. p is the in-plane plastic strain and K the biaxial modulus Ey/(1 − nu), so the in-plane stress is K·(−p − Om·s/3). The stress-free free energy is modelled as s·log s in scaled units. For a general strain state, ex, ey and ez are the principal total strains minus the plastic strains.
-/

open Real

namespace ElasticEnergyAndChemicalPotentialIn

/-- With the normal elastic strain of a film whose top surface is free of stress, the isotropic elastic energy per volume equals the biaxial modulus Ey/(1 − nu) times the square of the in-plane elastic strain. -/
theorem film_elastic_energy_eq_biaxial_modulus_mul_strain_sq (lam G el Ey nu zz : ℝ) (hlam : 0 < lam) (hG : 0 < G) (hne : 1 - nu ≠ 0)
    (eEy : Ey = G * (3 * lam + 2 * G) / (lam + G)) (enu : nu = lam / (2 * (lam + G)))
    (ezz : zz = (-2) * nu * el / (1 - nu)) :
    lam / 2 * (2 * el + zz) ^ 2 + G * (2 * el ^ 2 + zz ^ 2) = Ey / (1 - nu) * el ^ 2 := by
  subst ezz enu eEy
  grind

/-- At fixed plastic strain, the derivative of the film's model free energy with respect to the lithium concentration s is the stress-free term log s + 1 minus 2·Om/3 times the in-plane stress. -/
theorem film_chemical_potential_at_fixed_plastic_strain (Om s K p : ℝ) (hOm : 0 < Om) (hs : 0 < s) (hK : 0 < K) :
    deriv (fun s ↦ s * log s + K * ((-p) - Om * s / 3) ^ 2) s = log s + 1 - 2 * Om / 3 * K * ((-p) - Om * s / 3) := by
  have hder : HasDerivAt (fun s ↦ s * log s + K * ((-p) - Om * s / 3) ^ 2) _ s :=
    ((hasDerivAt_id' _).fun_mul ((hasDerivAt_id' _).log (by positivity))).fun_add ((((((hasDerivAt_id' _).const_mul Om).div_const 3).const_sub (-p)).fun_pow 2).const_mul K)
  rw [hder.deriv]
  field_simp
  ring

/-- At fixed total and plastic strains, the derivative of the elastic energy per volume with respect to the lithium concentration s is −Om times the mean stress, written as the bulk modulus lam + 2·G/3 times the elastic volume strain. -/
theorem deriv_elastic_energy_eq_neg_molar_volume_mul_mean_stress (lam G Om s ex ey ez : ℝ) (hlam : 0 < lam) (hG : 0 < G) (hOm : 0 < Om) (hs : 0 < s) :
    deriv (fun s ↦ lam / 2 * (ex + ey + ez - Om * s) ^ 2 + G * ((ex - Om * s / 3) ^ 2 + (ey - Om * s / 3) ^ 2 + (ez - Om * s / 3) ^ 2)) s = (-Om) * (lam + 2 * G / 3) * (ex + ey + ez - Om * s) := by
  have hder : HasDerivAt (fun s ↦ lam / 2 * (ex + ey + ez - Om * s) ^ 2 + G * ((ex - Om * s / 3) ^ 2 + (ey - Om * s / 3) ^ 2 + (ez - Om * s / 3) ^ 2)) _ s :=
    (((((hasDerivAt_id' _).const_mul Om).const_sub (ex + ey + ez)).fun_pow 2).const_mul (lam / 2)).fun_add ((((((((hasDerivAt_id' _).const_mul Om).div_const 3).const_sub ex).fun_pow 2).fun_add (((((hasDerivAt_id' _).const_mul Om).div_const 3).const_sub ey).fun_pow 2)).fun_add (((((hasDerivAt_id' _).const_mul Om).div_const 3).const_sub ez).fun_pow 2)).const_mul G)
  rw [hder.deriv]
  ring

end ElasticEnergyAndChemicalPotentialIn
